import Mathlib

/-!
# Degeneracy factor of a donor with a split ground state

A donor is in equilibrium with an electron reservoir at temperature T and chemical potential μ. It is either ionised or neutral with one bound electron. The bound electron has two states at the ground energy E_D and four states at a height dl > 0 above it, spin included; dl does not depend on temperature. With k as Boltzmann's constant, b = 1/(kT), x = exp[(μ − E_D)/(kT)] and y = exp[(μ − E_D − dl)/(kT)]. The variable z marks bound electrons: its power in a term of the grand partition sum is the number of electrons bound. The degeneracy factor of the neutral donor is g = 2 + 4 exp(−b·dl).
-/

open Real

namespace DegeneracyFactorOfADonorWith

/-- If the two lower and four upper states were filled independently, the grand partition sum would be (1 + zx)²(1 + zy)⁴. Its derivative with respect to z at z = 0, which is the one-electron part, equals 2x + 4y. -/
theorem one_electron_part_of_independent_partition_product (x y : ℝ) (hx : 0 < x) (hy : 0 < y) :
    deriv (fun z ↦ (1 + z * x) ^ 2 * (1 + z * y) ^ 4) 0 = 2 * x + 4 * y := by
  have hder : HasDerivAt (fun z ↦ (1 + z * x) ^ 2 * (1 + z * y) ^ 4) _ 0 :=
    ((((hasDerivAt_id' _).mul_const x).const_add 1).fun_pow 2).fun_mul ((((hasDerivAt_id' _).mul_const y).const_add 1).fun_pow 4)
  rw [hder.deriv]
  ring

/-- The derivative of ln g with respect to b is −4 dl exp(−b·dl) / [2 + 4 exp(−b·dl)], which is minus the mean excitation energy of a neutral donor. -/
theorem deriv_log_degeneracy_factor_eq_neg_mean_excitation_energy (dl b : ℝ) (hdl : 0 < dl) (hb : 0 < b) :
    deriv (fun b ↦ log (2 + 4 * exp ((-b) * dl))) b = (-4) * dl * exp ((-b) * dl) / (2 + 4 * exp ((-b) * dl)) := by
  have hder : HasDerivAt (fun b ↦ log (2 + 4 * exp ((-b) * dl))) _ b :=
    ((((hasDerivAt_id' _).fun_neg.mul_const dl).exp.const_mul 4).const_add 2).log (by positivity)
  rw [hder.deriv]
  ring

end DegeneracyFactorOfADonorWith
